import Mathlib

/-!
# Diffusion fluxes in solvent-fixed and volume-fixed frames

An isotropic liquid at uniform temperature and pressure consists of solvent 0 and one or two solutes, without reactions or external forces.

For a binary model mixture, q0 and q1 are the amounts of the components, va and vb their pure molar volumes, and Vtot is the total volume, with mixing term w·q0·q1/(q0 + q1).

For diffusion along one axis, c0, c1, c2 are molar concentrations, V0, V1, V2 partial molar volumes, and u0, u1, u2 component velocities. The volume-average velocity is uV = c0·V0·u0 + c1·V1·u1 + c2·V2·u2. The gradients of c1 and c2 are g1 and g2. J1 and J2 are the solute fluxes relative to the solvent, given by Fick's law with diffusivities d11, d12, d21, d22 (first index flux, second index gradient). In the binary liquid, b0 is the solvent concentration and d11 the only solvent-fixed diffusivity.
-/

open Real

namespace DiffusionFluxesInSolventFixedAnd

/-- For the model mixture, the amounts of the two components, each multiplied by the derivative of the volume with respect to that amount, add up to the total volume. -/
theorem euler_relation_for_binary_mixture_volume (q0 q1 va vb w Vtot : ℝ) (hq0 : 0 < q0) (hq1 : 0 < q1) (hva : 0 < va) (hvb : 0 < vb)
    (hw : 0 < w) (eVtot : Vtot = q0 * va + q1 * vb + w * q0 * q1 / (q0 + q1)) :
    q0 * deriv (fun q0 ↦ q0 * va + q1 * vb + w * q0 * q1 / (q0 + q1)) q0 + q1 * deriv (fun q1 ↦ q0 * va + q1 * vb + w * q0 * q1 / (q0 + q1)) q1 = Vtot := by
  subst eVtot
  have hder1 : HasDerivAt (fun q0 ↦ q0 * va + q1 * vb + w * q0 * q1 / (q0 + q1)) _ q0 :=
    (((hasDerivAt_id' _).mul_const va).add_const (q1 * vb)).fun_add ((((hasDerivAt_id' _).const_mul w).mul_const q1).fun_div ((hasDerivAt_id' _).add_const q1) (by positivity))
  have hder2 : HasDerivAt (fun q1 ↦ q0 * va + q1 * vb + w * q0 * q1 / (q0 + q1)) _ q1 :=
    (((hasDerivAt_id' _).mul_const vb).const_add (q0 * va)).fun_add (((hasDerivAt_id' _).const_mul (w * q0)).fun_div ((hasDerivAt_id' _).const_add q0) (by positivity))
  rw [hder1.deriv, hder2.deriv]
  field_simp
  ring

/-- With two solutes, the flux of solute 1 relative to the volume-average velocity equals its solvent-fixed flux J1 minus c1·(V1·J1 + V2·J2). -/
theorem volume_fixed_flux_from_solvent_fixed_fluxes (c1 c2 V0 V1 V2 d11 d12 d21 d22 g1 g2 u0 J1 J2 u1 c0 u2 uV : ℝ) (hc1 : 0 < c1)
    (hc2 : 0 < c2) (hV0 : 0 < V0) (hV1 : 0 < V1) (hV2 : 0 < V2)
    (eJ1 : J1 = -(d11 * g1 + d12 * g2)) (eJ2 : J2 = -(d21 * g1 + d22 * g2))
    (eu1 : u1 = u0 + J1 / c1) (ec0 : c0 = (1 - c1 * V1 - c2 * V2) / V0)
    (eu2 : u2 = u0 + J2 / c2) (euV : uV = c0 * V0 * u0 + c1 * V1 * u1 + c2 * V2 * u2) :
    c1 * (u1 - uV) = J1 - c1 * (V1 * J1 + V2 * J2) := by
  subst euV eu2 ec0 eu1 eJ2 eJ1
  field_simp
  ring

/-- In the binary liquid, the volume-fixed solvent flux, written as −b0·V1 times the solvent-fixed solute flux −d11·g1, equals −d11·b0·V0 times the solvent concentration gradient −V1·g1/V0. -/
theorem binary_solvent_flux_in_fick_form (c1 V0 V1 d11 g1 b0 : ℝ) (hc1 : 0 < c1) (hV0 : 0 < V0) (hV1 : 0 < V1)
    (eb0 : b0 = (1 - c1 * V1) / V0) :
    (-b0) * V1 * ((-d11) * g1) = (-(d11 * b0 * V0)) * ((-V1) * g1 / V0) := by
  subst eb0
  field_simp

end DiffusionFluxesInSolventFixedAnd
